import Mathlib

/-!
# Field dependence of a band-to-band tunnelling current

In a leakage-driven erase, the bodies of a string of memory cells are charged by the band-to-band tunnelling current of a gate-drain junction. The current is assumed to follow the law I(f) = a·f²·exp(−b/f). Here f > 0 is the magnitude of the junction field, a > 0 is the constant prefactor, and b > 0 is the constant in the exponent, which has the dimension of a field. The logarithmic slope of the current is d ln I / d ln f, which equals f times the derivative of ln I with respect to f. Its reciprocal, f/(2f + b), is the slope of ln f against ln I.
-/

open Real

namespace FieldDependenceOfABandTo

/-- The logarithmic slope of the tunnelling current with respect to the junction field is 2 + b/f. -/
theorem log_slope_of_tunnelling_current (a b f : ℝ) (ha : 0 < a) (hb : 0 < b) (hf : 0 < f) :
    f * deriv (fun f ↦ log (a * f ^ 2 * exp ((-b) / f))) f = 2 + b / f := by
  have hder : HasDerivAt (fun f ↦ log (a * f ^ 2 * exp ((-b) / f))) _ f :=
    ((((hasDerivAt_id' _).fun_pow 2).const_mul a).fun_mul ((hasDerivAt_const _ (-b)).fun_div (hasDerivAt_id' _) (by positivity)).exp).log (by positivity)
  rw [hder.deriv]
  field_simp
  ring

/-- The derivative of the reciprocal logarithmic slope f/(2f + b) with respect to the junction field f is b/(2f + b)². -/
theorem deriv_of_reciprocal_log_slope (b f : ℝ) (hb : 0 < b) (hf : 0 < f) :
    deriv (fun f ↦ f / (2 * f + b)) f = b / (2 * f + b) ^ 2 := by
  have hder : HasDerivAt (fun f ↦ f / (2 * f + b)) _ f :=
    (hasDerivAt_id' _).fun_div (((hasDerivAt_id' _).const_mul 2).add_const b) (by positivity)
  rw [hder.deriv]
  ring

end FieldDependenceOfABandTo
